import Mathlib

/-!
# Chord lengths and exponential correlation in the Debye–Bueche model of a porous medium

A statistically homogeneous, isotropic medium consists of solid and pores, with porosity phi. Along a straight line the phase changes without memory: pores are left at the rate 1/lps and solid at the rate 1/lss per unit length, where lps and lss are the mean pore and solid chord lengths. The correlation length is a, and pp is the probability of being in a pore at distance r from a starting point in a pore. Two points a distance r apart both lie in pores with probability phi·pp, so the normalized correlation function is (phi·pp − phi²)/(phi(1 − phi)). SVsym is the interface area per total volume, solid and pores included. The theorems take as given the model's expressions lps = a/(1 − phi), lss = a/phi, pp = phi + (1 − phi)·exp(−r/a) and SVsym = 4·phi(1 − phi)/a, and check relations among them.
-/

open Real

namespace ChordLengthsAndExponentialCorrelationIn

/-- With mean chords a/(1 − phi) and a/phi, the porosity times the rate of leaving a pore equals the solid fraction times the rate of leaving the solid. -/
theorem pore_and_solid_exit_rates_balance (a phi lps lss : ℝ) (ha : 0 < a) (hphi : 0 < phi) (hne : 1 - phi ≠ 0) (hne1 : lps ≠ 0)
    (elps : lps = a / (1 - phi)) (elss : lss = a / phi) :
    phi / lps = (1 - phi) / lss := by
  subst elss elps
  field_simp

/-- The reciprocals of the mean pore chord a/(1 − phi) and the mean solid chord a/phi add up to 1/a. -/
theorem reciprocal_chords_sum_to_reciprocal_correlation_length (a phi lps lss : ℝ) (ha : 0 < a) (hphi : 0 < phi) (hne : 1 - phi ≠ 0) (hne1 : lps ≠ 0)
    (elps : lps = a / (1 - phi)) (elss : lss = a / phi) :
    1 / lps + 1 / lss = 1 / a := by
  subst elss elps
  field_simp
  ring

/-- For r > 0, the pore probability pp = phi + (1 − phi)·exp(−r/a) satisfies d(pp)/dr = −pp/lps + (1 − pp)/lss, with mean chords lps = a/(1 − phi) and lss = a/phi. -/
theorem pore_probability_satisfies_rate_equation (r a phi lps lss pp : ℝ) (hr : 0 < r) (ha : 0 < a) (hphi : 0 < phi) (hne : 1 - phi ≠ 0)
    (hne1 : lps ≠ 0) (elps : lps = a / (1 - phi)) (elss : lss = a / phi)
    (epp : pp = phi + (1 - phi) * exp ((-r) / a)) :
    deriv (fun r ↦ phi + (1 - phi) * exp ((-r) / a)) r = (-pp) / lps + (1 - pp) / lss := by
  subst epp elss elps
  have hder : HasDerivAt (fun r ↦ phi + (1 - phi) * exp ((-r) / a)) _ r :=
    (((hasDerivAt_id' _).fun_neg.div_const a).exp.const_mul (1 - phi)).const_add phi
  rw [hder.deriv]
  field_simp
  ring

/-- The pore probability phi + (1 − phi)·exp(−r/a) equals 1 at r = 0. -/
theorem pore_probability_is_one_at_zero_distance (a phi : ℝ) (ha : 0 < a) (hphi : 0 < phi) :
    phi + (1 - phi) * exp ((-0) / a) = 1 := by
  norm_num

/-- With the pore probability pp = phi + (1 − phi)·exp(−r/a), the normalized correlation function equals exp(−r/a). -/
theorem correlation_function_is_exponential (r a phi pp : ℝ) (hr : 0 < r) (ha : 0 < a) (hphi : 0 < phi) (hne : phi * (1 - phi) ≠ 0)
    (epp : pp = phi + (1 - phi) * exp ((-r) / a)) :
    (phi * pp - phi ^ 2) / (phi * (1 - phi)) = exp ((-r) / a) := by
  subst epp
  grind

/-- The reciprocal of the average of the mean chords a/(1 − phi) and a/phi equals half the interface area per volume, taken as 4·phi(1 − phi)/a. -/
theorem reciprocal_average_chord_eq_half_surface_per_volume (a phi SVsym lps lss : ℝ) (ha : 0 < a) (hphi : 0 < phi) (hne : 1 - phi ≠ 0)
    (hne1 : lps + lss ≠ 0) (eSVsym : SVsym = 4 * phi * (1 - phi) / a)
    (elps : lps = a / (1 - phi)) (elss : lss = a / phi) :
    2 / (lps + lss) = SVsym / 2 := by
  subst elss elps eSVsym
  field_simp
  ring

end ChordLengthsAndExponentialCorrelationIn
